import Mathlib

/-!
# Shockley-Read-Hall recombination: lifetimes and density sums

Electrons and holes in a semiconductor recombine through a single level of centres with density Nt. Both bands are non-degenerate, and the capture and emission coefficients keep their equilibrium values. The electron and hole densities are n and p, and the capture coefficients are cn and cp. The density n1 is the electron emission coefficient divided by cn, and p1 is the hole emission coefficient divided by cp. The fraction of centres filled with an electron in steady state is fs. The lifetimes are tn = 1/(cn·Nt) for electrons and tp = 1/(cp·Nt) for holes. The net recombination rate per volume is called Ut when written with the capture coefficients and Nt, and Us when written with tn and tp.
-/

open Real

namespace ShockleyReadHallRecombinationLifetimesAnd

/-- At the filled fraction fs, net electron capture equals net hole capture, each taken per centre. -/
theorem net_electron_capture_eq_net_hole_capture (n p n1 p1 cn cp fs : ℝ) (hn : 0 < n) (hp : 0 < p) (hn1 : 0 < n1) (hp1 : 0 < p1)
    (hcn : 0 < cn) (hcp : 0 < cp)
    (efs : fs = (cn * n + cp * p1) / (cn * (n + n1) + cp * (p + p1))) :
    cn * (n * (1 - fs) - n1 * fs) = cp * (p * fs - p1 * (1 - fs)) := by
  subst efs
  field_simp
  ring

/-- At the filled fraction fs, the net electron capture rate per volume is cn·cp·Nt·(n·p − n1·p1) divided by cn·(n + n1) + cp·(p + p1). -/
theorem net_electron_capture_rate_at_steady_filling (n p n1 p1 cn cp Nt fs : ℝ) (hn : 0 < n) (hp : 0 < p) (hn1 : 0 < n1) (hp1 : 0 < p1)
    (hcn : 0 < cn) (hcp : 0 < cp) (hNt : 0 < Nt)
    (efs : fs = (cn * n + cp * p1) / (cn * (n + n1) + cp * (p + p1))) :
    Nt * cn * (n * (1 - fs) - n1 * fs) = cn * cp * Nt * (n * p - n1 * p1) / (cn * (n + n1) + cp * (p + p1)) := by
  subst efs
  field_simp
  ring

/-- The net electron capture rate at the filled fraction fs equals Ut, in whose denominator the hole lifetime 1/(cp·Nt) multiplies n + n1 and the electron lifetime 1/(cn·Nt) multiplies p + p1. -/
theorem net_electron_capture_rate_eq_lifetime_form (n p n1 p1 cn cp Nt Ut fs : ℝ) (hn : 0 < n) (hp : 0 < p) (hn1 : 0 < n1) (hp1 : 0 < p1)
    (hcn : 0 < cn) (hcp : 0 < cp) (hNt : 0 < Nt)
    (eUt : Ut = (n * p - n1 * p1) / ((n + n1) / (cp * Nt) + (p + p1) / (cn * Nt)))
    (efs : fs = (cn * n + cp * p1) / (cn * (n + n1) + cp * (p + p1))) :
    Nt * cn * (n * (1 - fs) - n1 * fs) = Ut := by
  subst efs eUt
  field_simp
  ring

/-- For the rate Us, the electron balance and the hole balance give the same filled fraction. -/
theorem filled_fractions_from_both_balances_agree (n p n1 p1 tn tp Us : ℝ) (hn : 0 < n) (hp : 0 < p) (hn1 : 0 < n1) (hp1 : 0 < p1)
    (htn : 0 < tn) (htp : 0 < tp)
    (eUs : Us = (n * p - n1 * p1) / (tp * (n + n1) + tn * (p + p1))) :
    (n - tn * Us) / (n + n1) = (p1 + tp * Us) / (p + p1) := by
  subst eUs
  field_simp
  ring

/-- Exchanging the two lifetimes in the denominator of Us changes it by (tp − tn) times the difference between the density sums p + p1 and n + n1. -/
theorem denominator_difference_for_exchanged_lifetimes (n p n1 p1 tn tp : ℝ) (hn : 0 < n) (hp : 0 < p) (hn1 : 0 < n1) (hp1 : 0 < p1)
    (htn : 0 < tn) (htp : 0 < tp) :
    tn * (n + n1) + tp * (p + p1) - (tp * (n + n1) + tn * (p + p1)) = (tp - tn) * (p + p1 - (n + n1)) := by
  ring

/-- Doubling the density of centres at fixed carrier densities, n1, p1 and capture coefficients doubles the recombination rate Ut. -/
theorem recombination_rate_doubles_with_centre_density (n p n1 p1 cn cp Nt Ut : ℝ) (hn : 0 < n) (hp : 0 < p) (hn1 : 0 < n1) (hp1 : 0 < p1)
    (hcn : 0 < cn) (hcp : 0 < cp) (hNt : 0 < Nt)
    (eUt : Ut = (n * p - n1 * p1) / ((n + n1) / (cp * Nt) + (p + p1) / (cn * Nt))) :
    (n * p - n1 * p1) / ((n + n1) / (cp * (2 * Nt)) + (p + p1) / (cn * (2 * Nt))) = 2 * Ut := by
  subst eUt
  field_simp

end ShockleyReadHallRecombinationLifetimesAnd
